import Mathlib

/-!
# Interior field, shape resonance and absorption peak height of a small ellipsoid

A small homogeneous ellipsoid of volume V and relative permittivity ε lies in a host of relative permittivity ym. A quasi-static field E₀ is applied along a principal axis with depolarization factor Ls. The premise is that the interior field obeys E = E₀ − Ls·P/(ε₀·ym), where P = ε₀(ε−ym)E is the polarization in excess of the host's and ε₀ is the vacuum permittivity. The polarizability is V(ε−ym)/D, with D = ym + Ls(ε−ym).

For a Drude metal with background permittivity yb and free-electron polarization P_f, one has P = P_f + ε₀(yb−ym)E. Its absorption peak height is ym^(3/2)/G² times a factor independent of Ls, where G = Ls·yb + (1−Ls)·ym.

The variable x is E₀; u1 is ε in the first theorem and P_f/ε₀ in the third. All theorem variables are real; ym, yb, Ls and x are positive.
-/

open Real

namespace InteriorFieldShapeResonanceAndAbsorption

/-- For a real permittivity ε = u1 with D ≠ 0, the field ratio E/E₀ = ym/D satisfies the interior-field condition E/E₀ = 1 − Ls(ε − ym)/D. -/
theorem interior_field_ratio_satisfies_field_condition (ym u1 Ls : ℝ) (hym : 0 < ym) (hLs : 0 < Ls) (hne : ym + Ls * (u1 - ym) ≠ 0) :
    ym / (ym + Ls * (u1 - ym)) = 1 - Ls * (u1 - ym) / (ym + Ls * (u1 - ym)) := by
  field_simp
  ring

/-- The denominator D of the polarizability is zero at the permittivity ε = −ym(1 − Ls)/Ls. -/
theorem polarizability_denominator_vanishes_at_shape_resonance (ym Ls : ℝ) (hym : 0 < ym) (hLs : 0 < Ls) :
    ym + Ls * ((-ym) * (1 - Ls) / Ls - ym) = 0 := by
  field_simp
  ring

/-- With x = E₀, u1 = P_f/ε₀ and G ≠ 0, the field E = (ym·x − Ls·u1)/G satisfies the interior-field condition E = x − Ls(u1 + (yb − ym)E)/ym. -/
theorem field_with_free_electron_polarization_satisfies_field_condition (x yb ym u1 Ls : ℝ) (hx : 0 < x) (hyb : 0 < yb) (hym : 0 < ym) (hLs : 0 < Ls)
    (hne : Ls * yb + (1 - Ls) * ym ≠ 0) :
    (ym * x - Ls * u1) / (Ls * yb + (1 - Ls) * ym) = x - Ls * (u1 + (yb - ym) * (ym * x - Ls * u1) / (Ls * yb + (1 - Ls) * ym)) / ym := by
  grind

/-- At fixed yb and ym, and for G ≠ 0, the factor ym^(3/2)/G² of the absorption peak height has the logarithmic derivative Ls · d ln(ym^(3/2)/G²)/dLs = −2(1 − ym/G). -/
theorem peak_height_log_derivative_in_depolarization_factor (yb ym Ls : ℝ) (hyb : 0 < yb) (hym : 0 < ym) (hLs : 0 < Ls)
    (hne : (Ls * yb + (1 - Ls) * ym) ^ 2 ≠ 0) (hne1 : Ls * yb + (1 - Ls) * ym ≠ 0) :
    Ls * deriv (fun Ls ↦ log ((√ym) ^ 3 / (Ls * yb + (1 - Ls) * ym) ^ 2)) Ls = (-2) * (1 - ym / (Ls * yb + (1 - Ls) * ym)) := by
  have hder : HasDerivAt (fun Ls ↦ log ((√ym) ^ 3 / (Ls * yb + (1 - Ls) * ym) ^ 2)) _ Ls :=
    ((hasDerivAt_const _ ((√ym) ^ 3)).fun_div ((((hasDerivAt_id' _).mul_const yb).fun_add (((hasDerivAt_id' _).const_sub 1).mul_const ym)).fun_pow 2) hne).log (by positivity)
  rw [hder.deriv]
  field_simp
  ring

end InteriorFieldShapeResonanceAndAbsorption
